import Mathlib

/-!
# TiN on Si versus Ti on Si₃N₄: Gibbs energy of the exchange reaction

A closed Ti–Si–N stack is held at fixed temperature and pressure. Its solids have fixed compositions, and its Gibbs energy is the sum of their bulk contributions.

Phases A, B, C, D react as ca·A + cb·B → cc·C + cd·D, with positive coefficients ca, cb, cc, cd. Their initial amounts are qA, qB, qC, qD; z is the extent of reaction; gA, gB, gC, gD are their Gibbs energies of formation per mole of formula units.

For A = Ti, B = Si₃N₄, C = TiN, D = Si (1, 7, 2, 1 atoms per formula unit), gA = gD = 0. The composition segments A–B and C–D cross where the mixtures have 7/11 of their atoms in B and 3/11 in D, respectively. gE is the molar Gibbs energy of formation of a competing phase, TiSi₂.
-/

open Real

namespace TinOnSiVersusTiOn

/-- At the crossing composition, the Gibbs energy per mole of atoms of the TiN + Si mixture minus that of the Ti + Si₃N₄ mixture is 1/11 of the reaction Gibbs energy 4·gC + 3·gD − 4·gA − gB of 4 Ti + Si₃N₄ → 4 TiN + 3 Si. -/
theorem gibbs_difference_per_mole_of_atoms_at_crossing (gA gB gC gD : ℝ) :
    (1 - 3 / 11) * gC / 2 + 3 / 11 * gD - (1 - 7 / 11) * gA - 7 / 11 * gB / 7 = (4 * gC + 3 * gD - 4 * gA - gB) / 11 := by
  ring

/-- The derivative of the total Gibbs energy with respect to the extent of reaction z is the reaction Gibbs energy cc·gC + cd·gD − ca·gA − cb·gB, independent of z and of the initial amounts. -/
theorem gibbs_slope_in_extent_eq_reaction_gibbs_energy (gA gB gC gD z ca cb cc cd qA qB qC qD : ℝ) (hca : 0 < ca) (hcb : 0 < cb) (hcc : 0 < cc)
    (hcd : 0 < cd) (hqA : 0 < qA) (hqB : 0 < qB) (hqC : 0 < qC) (hqD : 0 < qD) :
    deriv (fun z ↦ (qA - ca * z) * gA + (qB - cb * z) * gB + (qC + cc * z) * gC + (qD + cd * z) * gD) z = cc * gC + cd * gD - ca * gA - cb * gB := by
  have hder : HasDerivAt (fun z ↦ (qA - ca * z) * gA + (qB - cb * z) * gB + (qC + cc * z) * gC + (qD + cd * z) * gD) _ z :=
    ((((((hasDerivAt_id' _).const_mul ca).const_sub qA).mul_const gA).fun_add ((((hasDerivAt_id' _).const_mul cb).const_sub qB).mul_const gB)).fun_add ((((hasDerivAt_id' _).const_mul cc).const_add qC).mul_const gC)).fun_add ((((hasDerivAt_id' _).const_mul cd).const_add qD).mul_const gD)
  rw [hder.deriv]
  ring

/-- The upper limit gB/4 minus the lower limit gC − gE of the nitrogen chemical potential for TiN on Si, set by Si₃N₄ and TiSi₂ respectively, equals one quarter of the reaction Gibbs energy 4·gE − (4·gC − gB) of 4 TiN + 11 Si → 4 TiSi₂ + Si₃N₄. -/
theorem nitrogen_window_width_with_silicide (gB gC gE : ℝ) :
    gB / 4 - (gC - gE) = (4 * gE - (4 * gC - gB)) / 4 := by
  ring

end TinOnSiVersusTiOn
